import Mathlib

/-!
# Terminal current as a weighted edge sum on a small example mesh

On a finite-volume mesh, the current leaving through a contact can be written as an edge sum: each edge's current times the weight at its end minus the weight at its start, with weight 1 on that contact and 0 on the others. The example here has contact nodes 1, 2, 3, 4 and free nodes a, b, c. Its made-up edge currents, in an arbitrary unit, are 6 on 1→a, 9 on a→b, 5 on b→3, 5 on b→c, 2 on c→2, 1 on 4→b and 3 on c→a. Current is conserved: inflow equals outflow at each free node. The real numbers w1, w2, w3, w4 are the dimensionless weights at the contacts, and wa, wb, wc are those at the free nodes. The symbol toy is the edge sum for arbitrary weights, with each edge counted once.
-/

open Real

namespace TerminalCurrentAsAWeightedEdge

/-- For any weights, the edge sum of the example mesh equals the sum for three paths, carrying 2 from contact 1 to contact 2, 4 from contact 1 to contact 3 and 1 from contact 4 to contact 3. Each path contributes its current times the weight at its end minus the weight at its start, so the free-node weights drop out. -/
theorem example_edge_sum_eq_sum_over_contact_paths (w1 w2 w3 w4 wa wb wc toy : ℝ)
    (etoy : toy = 6 * (wa - w1) + 9 * (wb - wa) + 5 * (w3 - wb) + 5 * (wc - wb) + 2 * (w2 - wc) + (wb - w4) + 3 * (wa - wc)) :
    toy = 2 * (w2 - w1) + 4 * (w3 - w1) + (w3 - w4) := by
  subst etoy
  ring

/-- With weight 1 on contact 2 and 0 on the other contacts, the edge sum of the example mesh equals 2, the current leaving through contact 2, whatever the weights at the free nodes. -/
theorem example_edge_sum_eq_current_through_contact_two (wa wb wc : ℝ) :
    6 * (wa - 0) + 9 * (wb - wa) + 5 * (0 - wb) + 5 * (wc - wb) + 2 * (1 - wc) + (wb - 0) + 3 * (wa - wc) = 2 := by
  ring

end TerminalCurrentAsAWeightedEdge
